import Mathlib

/-!
# Oxygen pressure exponents for ruthenium and tungsten oxide vapours

Solid RuO₂ or WO₂ is in equilibrium with oxygen and its oxide vapours at fixed temperature. The gases are ideal, and the solid stays pure and present. x is the partial pressure of O₂, and x times the derivative of a logarithm with respect to x is the slope against ln x. The pressure laws are taken as given, with positive constants k1 and k3 whose meaning depends on the theorem.

In ruthenium_vapour_ratio_exponent, the pressures over RuO₂ are k1·x for RuO₄ and k3·√x for RuO₃. In the other two, the WO₃ monomer over WO₂ has pressure p₁ = k1·√x. The pressure p₃ of its trimer (WO₃)₃ is k3·p₁³ in trimer_exponent_from_monomer and k3·(√x)³ in gaseous_tungsten_log_slope.
-/

open Real

namespace OxygenPressureExponentsForRutheniumAnd

/-- The ratio of the RuO₄ pressure to the RuO₃ pressure has logarithmic slope 1/2 in the oxygen pressure. -/
theorem ruthenium_vapour_ratio_exponent (x k1 k3 : ℝ) (hx : 0 < x) (hk1 : 0 < k1) (hk3 : 0 < k3) :
    x * deriv (fun x ↦ log (k1 * x / (k3 * √x))) x = 1 / 2 := by
  have hder : HasDerivAt (fun x ↦ log (k1 * x / (k3 * √x))) _ x :=
    (((hasDerivAt_id' _).const_mul k1).fun_div (((hasDerivAt_id' _).sqrt (by positivity)).const_mul k3) (by positivity)).log (by positivity)
  rw [hder.deriv]
  field_simp
  rw [Real.sq_sqrt (by positivity)]
  ring

/-- If the monomer pressure varies as the square root of the oxygen pressure and the trimer pressure as the cube of the monomer pressure, the trimer pressure has logarithmic slope 3/2 in the oxygen pressure. -/
theorem trimer_exponent_from_monomer (x k1 k3 : ℝ) (hx : 0 < x) (hk1 : 0 < k1) (hk3 : 0 < k3) :
    x * deriv (fun x ↦ log (k3 * (k1 * √x) ^ 3)) x = 3 / 2 := by
  have hder : HasDerivAt (fun x ↦ log (k3 * (k1 * √x) ^ 3)) _ x :=
    (((((hasDerivAt_id' _).sqrt (by positivity)).const_mul k1).fun_pow 3).const_mul k3).log (by positivity)
  rw [hder.deriv]
  grind

/-- The logarithmic slope of p₁ + 3p₃ in the oxygen pressure is the mean of the monomer exponent 1/2 and the trimer exponent 3/2, weighted by p₁ and 3p₃. -/
theorem gaseous_tungsten_log_slope (x k1 k3 : ℝ) (hx : 0 < x) (hk1 : 0 < k1) (hk3 : 0 < k3) :
    x * deriv (fun x ↦ log (k1 * √x + 3 * k3 * (√x) ^ 3)) x = (k1 * √x / 2 + 3 * (3 * k3 * (√x) ^ 3) / 2) / (k1 * √x + 3 * k3 * (√x) ^ 3) := by
  have hder : HasDerivAt (fun x ↦ log (k1 * √x + 3 * k3 * (√x) ^ 3)) _ x :=
    ((((hasDerivAt_id' _).sqrt (by positivity)).const_mul k1).fun_add ((((hasDerivAt_id' _).sqrt (by positivity)).fun_pow 3).const_mul (3 * k3))).log (by positivity)
  rw [hder.deriv]
  field_simp
  rw [Real.sq_sqrt (by positivity)]
  ring

end OxygenPressureExponentsForRutheniumAnd
